import Mathlib

/-!
# Andersen thermostat: velocity correlations of a free particle and a harmonic oscillator

Classical particles of mass ms are in canonical equilibrium at inverse temperature b = 1/(k_B·T). An Andersen thermostat redraws each particle's velocity from the Maxwell distribution at Poisson times, at rate n per particle. Correlations refer to one Cartesian component, and t is time. The following closed forms are taken as given.

For a free particle, cfree = exp(−n·t)/(b·ms) is the velocity autocorrelation, msd = 2(n·t − 1 + exp(−n·t))/(b·ms·n²) the mean square displacement, and D = 1/(b·ms·n) the diffusion coefficient.

In a harmonic well of angular frequency w with n < 2w, the damped angular frequency is Wd = √(w² − n²/4). The velocity autocorrelation in units of k_B·T/ms is cv = exp(−n·t/2)·(cos(Wd·t) − n/(2Wd)·sin(Wd·t)); the position autocorrelation, in units of k_B·T/(ms·w²), has a plus before the sine term. The velocity spectrum at angular frequency u, in units of k_B·T/ms, is 2n·u²/((w² − u²)² + n²·u²).
-/

open Real

namespace AndersenThermostatVelocityCorrelationsOfA

/-- The time derivative of the free particle's velocity autocorrelation equals −n times the autocorrelation itself. -/
theorem free_velocity_correlation_decay_equation (ms b n t cfree : ℝ) (hms : 0 < ms) (hb : 0 < b) (hn : 0 < n) (ht : 0 < t)
    (ecfree : cfree = exp ((-n) * t) / (b * ms)) :
    deriv (fun t ↦ exp ((-n) * t) / (b * ms)) t = (-n) * cfree := by
  subst ecfree
  have hder : HasDerivAt (fun t ↦ exp ((-n) * t) / (b * ms)) _ t :=
    ((hasDerivAt_id' _).const_mul (-n)).exp.div_const (b * ms)
  rw [hder.deriv]
  ring

/-- The free particle's mean square displacement divided by 2t equals D·(1 − (1 − exp(−n·t))/(n·t)), with D = 1/(b·ms·n). -/
theorem free_msd_over_twice_time (ms b n t msd : ℝ) (hms : 0 < ms) (hb : 0 < b) (hn : 0 < n) (ht : 0 < t)
    (emsd : msd = 2 * (n * t - 1 + exp ((-n) * t)) / (b * ms * n ^ 2)) :
    msd / (2 * t) = (1 - (1 - exp ((-n) * t)) / (n * t)) / (b * ms * n) := by
  subst emsd
  field_simp
  ring

/-- Half the time derivative of the free particle's mean square displacement equals D·(1 − exp(−n·t)), with D = 1/(b·ms·n). -/
theorem free_msd_half_slope (ms b n t : ℝ) (hms : 0 < ms) (hb : 0 < b) (hn : 0 < n) (ht : 0 < t) :
    deriv (fun t ↦ 2 * (n * t - 1 + exp ((-n) * t)) / (b * ms * n ^ 2)) t / 2 = (1 - exp ((-n) * t)) / (b * ms * n) := by
  have hder : HasDerivAt (fun t ↦ 2 * (n * t - 1 + exp ((-n) * t)) / (b * ms * n ^ 2)) _ t :=
    (((((hasDerivAt_id' _).const_mul n).sub_const 1).fun_add ((hasDerivAt_id' _).const_mul (-n)).exp).const_mul 2).div_const (b * ms * n ^ 2)
  rw [hder.deriv]
  field_simp
  ring

/-- The velocity autocorrelation of the underdamped oscillator, in units of k_B·T/ms, equals 1 at t = 0. -/
theorem underdamped_velocity_correlation_initial_value (n Wd : ℝ) (hn : 0 < n) (hWd : 0 < Wd) :
    exp ((-n) * 0 / 2) * (cos (Wd * 0) - n / (2 * Wd) * sin (Wd * 0)) = 1 := by
  norm_num

/-- The position autocorrelation of the underdamped oscillator, in units of k_B·T/(ms·w²), equals 1 at t = 0. -/
theorem underdamped_position_correlation_initial_value (n Wd : ℝ) (hn : 0 < n) (hWd : 0 < Wd) :
    exp ((-n) * 0 / 2) * (cos (Wd * 0) + n / (2 * Wd) * sin (Wd * 0)) = 1 := by
  norm_num

/-- For t > 0, the time derivative of exp(−n·t/2)·sin(Wd·t)/Wd equals cv, the normalised velocity autocorrelation of the underdamped oscillator. -/
theorem underdamped_velocity_correlation_antiderivative (n t Wd cv : ℝ) (hn : 0 < n) (ht : 0 < t) (hWd : 0 < Wd)
    (ecv : cv = exp ((-n) * t / 2) * (cos (Wd * t) - n / (2 * Wd) * sin (Wd * t))) :
    deriv (fun t ↦ exp ((-n) * t / 2) * sin (Wd * t) / Wd) t = cv := by
  subst ecv
  have hder : HasDerivAt (fun t ↦ exp ((-n) * t / 2) * sin (Wd * t) / Wd) _ t :=
    ((((hasDerivAt_id' _).const_mul (-n)).div_const 2).exp.fun_mul ((hasDerivAt_id' _).const_mul Wd).sin).div_const Wd
  rw [hder.deriv]
  field_simp
  ring

/-- The function (1 − w·t)·exp(−w·t), which is the normalised velocity autocorrelation for t ≥ 0 at critical damping n = 2w, has slope −2w at t = 0. -/
theorem critically_damped_velocity_correlation_initial_slope (w : ℝ) (hw : 0 < w) :
    deriv (fun t ↦ (1 - w * t) * exp ((-w) * t)) 0 = (-2) * w := by
  have hder : HasDerivAt (fun t ↦ (1 - w * t) * exp ((-w) * t)) _ 0 :=
    (((hasDerivAt_id' _).const_mul w).const_sub 1).fun_mul ((hasDerivAt_id' _).const_mul (-w)).exp
  rw [hder.deriv]
  simp
  ring

/-- At the well's own angular frequency w, the oscillator's velocity spectrum, in units of k_B·T/ms, equals 2/n. -/
theorem velocity_spectrum_at_well_frequency (n w : ℝ) (hn : 0 < n) (hw : 0 < w) (hne : (w ^ 2 - w ^ 2) ^ 2 + n ^ 2 * w ^ 2 ≠ 0) :
    2 * n * w ^ 2 / ((w ^ 2 - w ^ 2) ^ 2 + n ^ 2 * w ^ 2) = 2 / n := by
  field_simp
  ring

end AndersenThermostatVelocityCorrelationsOfA
